import Mathlib

/-!
# Force gradient and small-argument integrand for the Barkas Z³ term in jellium

A projectile of charge Ze crosses jellium in a straight line at constant speed v. Each electron is a classical oscillator with plasma frequency ω, initially at rest and only slightly displaced. In units of the impact parameter b, the projectile is at (1, s) relative to the electron's rest position, with s = vt/b, and z is the electron's displacement parallel to the path. Forces are in units of Ze²/b².

The Z³ (Barkas) energy transfer is proportional to the principal-value integral over k of D = (N(u,k)−1)/(u²−k²) + (N(0,k)−1)/k². Here u = ωb/v, k is Fourier conjugate to s, and the kernel N contracts the transformed force gradient with two transformed forces. The variable ka is κ = k/u. La, Lb and lu stand for ln|κ|, ln|1−κ| and ln(u/2)+γ (γ is Euler's constant), but enter as arbitrary real numbers.
-/

open Real

namespace ForceGradientAndSmallArgumentIntegrand

/-- The derivative of the transverse component of the scaled Coulomb force with respect to the electron's displacement z along the path, taken at the rest position, is 3s/(1+s²)^(5/2). -/
theorem transverse_force_gradient_along_path (s : ℝ) (hne : (√((1 - 0) ^ 2 + (s - 0) ^ 2)) ^ 3 ≠ 0) (hne1 : (√(1 + s ^ 2)) ^ 5 ≠ 0) :
    deriv (fun z ↦ (1 - 0) / (√((1 - 0) ^ 2 + (s - z) ^ 2)) ^ 3) 0 = 3 * s / (√(1 + s ^ 2)) ^ 5 := by
  have hder : HasDerivAt (fun z ↦ (1 - 0) / (√((1 - 0) ^ 2 + (s - z) ^ 2)) ^ 3) _ 0 :=
    (hasDerivAt_const _ (1 - 0)).fun_div ((((((hasDerivAt_id' _).const_sub s).fun_pow 2).const_add ((1 - 0) ^ 2)).sqrt (by positivity)).fun_pow 3) (by positivity)
  rw [hder.deriv]
  field_simp
  ring

/-- The derivative of the scaled Coulomb force's component along the path with respect to the electron's displacement z in that direction, taken at the rest position, is (2s²−1)/(1+s²)^(5/2). -/
theorem longitudinal_force_gradient_along_path (s : ℝ) (hne : (√((1 - 0) ^ 2 + (s - 0) ^ 2)) ^ 3 ≠ 0) (hne1 : (√(1 + s ^ 2)) ^ 5 ≠ 0) :
    deriv (fun z ↦ (s - z) / (√((1 - 0) ^ 2 + (s - z) ^ 2)) ^ 3) 0 = (2 * s ^ 2 - 1) / (√(1 + s ^ 2)) ^ 5 := by
  have hder : HasDerivAt (fun z ↦ (s - z) / (√((1 - 0) ^ 2 + (s - z) ^ 2)) ^ 3) _ 0 :=
    ((hasDerivAt_id' _).const_sub s).fun_div ((((((hasDerivAt_id' _).const_sub s).fun_pow 2).const_add ((1 - 0) ^ 2)).sqrt (by positivity)).fun_pow 3) (by positivity)
  rw [hder.deriv]
  grind

/-- For κ > 0 and κ ≠ 1, the small-argument expression for the integrand D, on the left, equals the sum of a part free of lu, (Lb−La)/2 + (κ−1/2)·La/(1−κ²) − Lb/(1+κ), and the remainder ((3·lu+1/2)·κ − 2·lu − 1)/(1−κ²). -/
theorem small_argument_integrand_decomposition (ka La Lb lu : ℝ) (hka : 0 < ka) (hne : 1 - ka ^ 2 ≠ 0) :
    ((ka - 1 / 2) * lu + (ka - ka ^ 2 / 2) * (lu + La) - (1 - ka) ^ 2 / 2 * (lu + Lb) - (1 + ka ^ 2 + (1 - ka) ^ 2) / 4) / (1 - ka ^ 2) - (lu + La) - 1 / 2 = (Lb - La) / 2 + (ka - 1 / 2) * La / (1 - ka ^ 2) - Lb / (1 + ka) + ((3 * lu + 1 / 2) * ka - 2 * lu - 1) / (1 - ka ^ 2) := by
  field_simp
  ring

end ForceGradientAndSmallArgumentIntegrand
